import Mathlib

/-!
# Superconducting diode efficiency near Tc in Ginzburg–Landau theory

A thin superconducting strip with uniform amplitude has free-energy density (−t+a₂q²+a₃q³)|ψ|² + ½b0(1+b1·q)|ψ|⁴, where t ∝ Tc−T and q is the pair wavenumber measured from the first coefficient's minimum. With ξ = √(a₂/t), set u = qξ, n = b0|ψ|²/t, ep = a₃/(a₂ξ), bt = b1/ξ; ep and bt are assumed positive. The scaled energy is g = (−1+u²+ep·u³)n + ½(1+bt·u)n², the scaled current J = ∂g/∂u. At imposed u, ns is the stationary n and gm the energy there.

At imposed J, to first order in ep and bt, stationary n are roots of P(n) = 4n³+[(4ep+bt)J−4]n²−4ep·J·n+J², and the signed critical currents rp > 0 > rm solve 27J²−12(2ep−bt)J−16 = 0.

The diode efficiency is the difference of the critical currents' magnitudes over their sum; etaOne is its first-order value at imposed u. Replacing ψ by (1+lam·q)ψ turns b1 into ratioB.
-/

open Real

namespace SuperconductingDiodeEfficiencyNearTcIn

/-- For 1 + bt·u ≠ 0, the scaled energy g at n = ns = (1 − u² − ep·u³)/(1 + bt·u) equals gm = −(1 − u² − ep·u³)²/(2(1 + bt·u)). -/
theorem energy_at_stationary_amplitude (u ep bt gm ns : ℝ) (hep : 0 < ep) (hbt : 0 < bt) (hne : 2 * (1 + bt * u) ≠ 0)
    (hne1 : 1 + bt * u ≠ 0) (egm : gm = (-(1 - u ^ 2 - ep * u ^ 3) ^ 2) / (2 * (1 + bt * u)))
    (ens : ns = (1 - u ^ 2 - ep * u ^ 3) / (1 + bt * u)) :
    ((-1) + u ^ 2 + ep * u ^ 3) * ns + (1 + bt * u) * ns ^ 2 / 2 = gm := by
  subst ens egm
  field_simp
  ring

/-- With ep and bt both multiplied by s, the derivative of the energy gm with respect to s at s = 0, its first-order term, is ep·u³(1 − u²) + ½bt·u(1 − u²)². -/
theorem first_order_term_of_stationary_energy (u ep bt : ℝ) (hep : 0 < ep) (hbt : 0 < bt) (hne : 2 * (1 + 0 * bt * u) ≠ 0) :
    deriv (fun s ↦ (-(1 - u ^ 2 - s * ep * u ^ 3) ^ 2) / (2 * (1 + s * bt * u))) 0 = ep * u ^ 3 * (1 - u ^ 2) + bt * u * (1 - u ^ 2) ^ 2 / 2 := by
  have hder : HasDerivAt (fun s ↦ (-(1 - u ^ 2 - s * ep * u ^ 3) ^ 2) / (2 * (1 + s * bt * u))) _ 0 :=
    (((((hasDerivAt_id' _).mul_const ep).mul_const (u ^ 3)).const_sub (1 - u ^ 2)).fun_pow 2).fun_neg.fun_div (((((hasDerivAt_id' _).mul_const bt).mul_const u).const_add 1).const_mul 2) (by positivity)
  rw [hder.deriv]
  ring

/-- The first-order current correction J₁(u) = ep(3u² − 5u⁴) + ½bt(1 − 6u² + 5u⁴) equals 2(2ep − bt)/9 at u = 1/√3, where the unperturbed current J₀(u) = 2u(1 − u²) has its local maximum. -/
theorem current_correction_at_positive_critical_wavenumber (ep bt : ℝ) (hep : 0 < ep) (hbt : 0 < bt) :
    ep * (3 * (1 / √3) ^ 2 - 5 * (1 / √3) ^ 4) + bt * (1 - 6 * (1 / √3) ^ 2 + 5 * (1 / √3) ^ 4) / 2 = 2 * (2 * ep - bt) / 9 := by
  grind

/-- At u = −1/√3, where the unperturbed current has its local minimum, the correction J₁ takes the same value 2(2ep − bt)/9. -/
theorem current_correction_at_negative_critical_wavenumber (ep bt : ℝ) (hep : 0 < ep) (hbt : 0 < bt) :
    ep * (3 * ((-1) / √3) ^ 2 - 5 * ((-1) / √3) ^ 4) + bt * (1 - 6 * ((-1) / √3) ^ 2 + 5 * ((-1) / √3) ^ 4) / 2 = 2 * (2 * ep - bt) / 9 := by
  grind

/-- With the terms in ep and bt set to zero, the cubic P takes the value J² − 16/27 at n = 2/3. -/
theorem unperturbed_amplitude_cubic_at_two_thirds (J ep bt : ℝ) (hJ : 0 < J) (hep : 0 < ep) (hbt : 0 < bt) :
    4 * (2 / 3) ^ 3 + (0 * (4 * ep + bt) * J - 4) * (2 / 3) ^ 2 + (-4) * 0 * ep * J * (2 / 3) + J ^ 2 = J ^ 2 - 16 / 27 := by
  ring

/-- The roots rp and rm of the first-order critical-current equation 27J² − 12(2ep − bt)J − 16 = 0 have the sum 4(2ep − bt)/9. This sum is the difference of the magnitudes of the two critical currents. -/
theorem sum_of_signed_critical_currents (ep bt rm rp : ℝ) (hep : 0 < ep) (hbt : 0 < bt)
    (erm : rm = (12 * (2 * ep - bt) - √(144 * (2 * ep - bt) ^ 2 + 4 * 27 * 16)) / 54)
    (erp : rp = (12 * (2 * ep - bt) + √(144 * (2 * ep - bt) ^ 2 + 4 * 27 * 16)) / 54) :
    rp + rm = 4 * (2 * ep - bt) / 9 := by
  subst erp erm
  ring

/-- The first-order efficiency at imposed current, rp + rm divided by the unperturbed sum 8/(3√3) of the critical currents' magnitudes, equals the first-order efficiency at imposed wavenumber, etaOne = J₁(1/√3)/J₀(1/√3). -/
theorem first_order_efficiencies_agree (ep bt etaOne rm rp : ℝ) (hep : 0 < ep) (hbt : 0 < bt)
    (hne : 2 * (1 / √3) * (1 - (1 / √3) ^ 2) ≠ 0)
    (eetaOne : etaOne = (ep * (3 * (1 / √3) ^ 2 - 5 * (1 / √3) ^ 4) + bt * (1 - 6 * (1 / √3) ^ 2 + 5 * (1 / √3) ^ 4) / 2) / (2 * (1 / √3) * (1 - (1 / √3) ^ 2)))
    (erm : rm = (12 * (2 * ep - bt) - √(144 * (2 * ep - bt) ^ 2 + 4 * 27 * 16)) / 54)
    (erp : rp = (12 * (2 * ep - bt) + √(144 * (2 * ep - bt) ^ 2 + 4 * 27 * 16)) / 54) :
    (rp + rm) / (8 / (3 * √3)) = etaOne := by
  subst erp erm eetaOne
  field_simp
  rw [Real.sq_sqrt (by positivity)]
  ring

/-- For positive b0, b1 and lam, the slope of the rescaled quartic coefficient b0(1 + b1·y)(1 + lam·y)⁴ in the wavenumber y = q at y = 0, divided by b0, is ratioB = b1 + 4·lam. -/
theorem rescaling_shifts_b1_by_four_lam (b0 b1 lam ratioB : ℝ) (hb0 : 0 < b0) (hb1 : 0 < b1) (hlam : 0 < lam)
    (eratioB : ratioB = deriv (fun y ↦ b0 * (1 + b1 * y) * (1 + lam * y) ^ 4) 0 / b0) :
    ratioB = b1 + 4 * lam := by
  subst eratioB
  have hder : HasDerivAt (fun y ↦ b0 * (1 + b1 * y) * (1 + lam * y) ^ 4) _ 0 :=
    ((((hasDerivAt_id' _).const_mul b1).const_add 1).const_mul b0).fun_mul ((((hasDerivAt_id' _).const_mul lam).const_add 1).fun_pow 4)
  rw [hder.deriv]
  field_simp
  ring

end SuperconductingDiodeEfficiencyNearTcIn
